import Mathlib

/-!
# Carbon activity and graphite deposition in a CO and CO₂ gas

An ideal gas mixture of CO and CO₂ can deposit pure graphite at fixed temperature and total pressure. The only reaction is C(graphite) + CO₂ ⇌ 2 CO, and its equilibrium constant K belongs to the direction from left to right.

The mole fraction of CO in the gas is x, and that of CO₂ is 1 − x. The dimensionless parameter k is K·p₀/P, with the total pressure P and the standard pressure p₀ = 1 bar. The carbon activity of the gas relative to graphite is x²/(k(1 − x)).

The feed gas contains no graphite and has the CO mole fraction y. The amount of graphite formed per mole of feed gas is z. Each mole of graphite consumes two moles of CO and releases one mole of CO₂, so the remaining gas has the CO mole fraction (y − 2z)/(1 − z).
-/

open Real

namespace CarbonActivityAndGraphiteDepositionIn

/-- The derivative of the carbon activity x²/(k(1 − x)) with respect to the CO mole fraction x is x(2 − x)/(k(1 − x)²). -/
theorem deriv_carbon_activity_wrt_co_fraction (x k : ℝ) (hx : 0 < x) (hk : 0 < k) (hne : k * (1 - x) ≠ 0) (hne1 : k * (1 - x) ^ 2 ≠ 0) :
    deriv (fun x ↦ x ^ 2 / (k * (1 - x))) x = x * (2 - x) / (k * (1 - x) ^ 2) := by
  have hder : HasDerivAt (fun x ↦ x ^ 2 / (k * (1 - x))) _ x :=
    ((hasDerivAt_id' _).fun_pow 2).fun_div (((hasDerivAt_id' _).const_sub 1).const_mul k) hne
  rw [hder.deriv]
  field_simp
  ring

/-- The derivative of the CO mole fraction of the remaining gas with respect to the amount z of graphite formed per mole of feed is −(2 − y)/(1 − z)². -/
theorem deriv_co_fraction_wrt_graphite_amount (y z : ℝ) (hy : 0 < y) (hz : 0 < z) (hne : 1 - z ≠ 0) (hne1 : (1 - z) ^ 2 ≠ 0) :
    deriv (fun z ↦ (y - 2 * z) / (1 - z)) z = (-(2 - y)) / (1 - z) ^ 2 := by
  have hder : HasDerivAt (fun z ↦ (y - 2 * z) / (1 - z)) _ z :=
    (((hasDerivAt_id' _).const_mul 2).const_sub y).fun_div ((hasDerivAt_id' _).const_sub 1) hne
  rw [hder.deriv]
  ring

/-- When the amount of graphite formed per mole of feed is (y − x)/(2 − x), the remaining gas has the CO mole fraction x. -/
theorem co_fraction_after_graphite_deposition (x y : ℝ) (hx : 0 < x) (hy : 0 < y) (hne : 1 - (y - x) / (2 - x) ≠ 0) (hne1 : 2 - x ≠ 0) :
    (y - 2 * ((y - x) / (2 - x))) / (1 - (y - x) / (2 - x)) = x := by
  grind

end CarbonActivityAndGraphiteDepositionIn
